import Mathlib

/-!
# Error of an A-B-A mode-reversal gyroscope estimate for different dwell lengths

A two-mode gyroscope reads rotation rate plus bias in state A and rate minus bias in state B. Three consecutive dwells A, B, A give readings z₁, z₂, z₃, and the rate estimate is z₁/4 + z₂/2 + z₃/4. Switching is instantaneous and leaves no transient. The bias is b₀ + r·t + p2·t²/2, so p2 is its second time derivative. Ts is the reference dwell length. A reading over a dwell of length D is the dwell mean plus independent zero-mean noise of variance sg²·Ts/D, so sg is the standard deviation for a dwell of length Ts.

The theorems take two resulting expressions as given. For three equal dwells of length D, the estimate's mean-square error is M(D) = p2²·D⁴/16 + 3·sg²·Ts/(8·D). For outer dwells of length a and total time 3·Ts, its variance is V(a) = sg²·Ts·[1/(8·a) + 1/(4·(3·Ts − 2·a))].
-/

open Real

namespace ErrorOfAnABA

/-- Doubling all three dwells from Ts to 2·Ts changes the mean-square error of the rate estimate by M(2·Ts) − M(Ts) = (15·p2²·Ts⁴ − 3·sg²)/16. -/
theorem mean_square_error_change_on_doubling_dwells (p2 Ts sg : ℝ) (hTs : 0 < Ts) (hsg : 0 < sg) :
    p2 ^ 2 * (2 * Ts) ^ 4 / 16 + 3 * sg ^ 2 * Ts / (8 * (2 * Ts)) - (p2 ^ 2 * Ts ^ 4 / 16 + 3 * sg ^ 2 * Ts / (8 * Ts)) = (15 * p2 ^ 2 * Ts ^ 4 - 3 * sg ^ 2) / 16 := by
  field_simp
  ring

/-- With outer dwells of length 3·Ts/4 each and the remaining 3·Ts/2 spent in state B, the variance of the rate estimate is V(3·Ts/4) = sg²/3. -/
theorem variance_with_middle_dwell_twice_outer_dwell (Ts sg : ℝ) (hTs : 0 < Ts) (hsg : 0 < sg) (hne : 4 * (3 * Ts - 2 * (3 * Ts / 4)) ≠ 0) :
    sg ^ 2 * Ts * (1 / (8 * (3 * Ts / 4)) + 1 / (4 * (3 * Ts - 2 * (3 * Ts / 4)))) = sg ^ 2 / 3 := by
  field_simp
  ring

end ErrorOfAnABA
